import Mathlib

/-!
# Apparent photoconductance lifetime in a p-type wafer with electron traps

A uniform, neutral p-type wafer under steady light has free-electron density n (zero in the dark) and constant recombination lifetime tau, so the generation rate is n/tau. Traps of density N, empty in the dark, hold one electron each and exchange electrons only with the conduction band. Their capture time when empty is tt and their release time is tg. At trapped density v, the capture rate is n(1 − v/N)/tt and the release rate is v/tg. The steady trapped density is nts, and nhs = N·tt/tg is the free-electron density that half fills the traps. Trapped electrons carry no current, and neutrality makes the excess hole density n + nts. The constant electron and hole mobilities are un and up, with hole share bs = up/(un + up). The apparent lifetime apps results from evaluating the photoconductance as if excess free electrons and holes were equally numerous.
-/

open Real

namespace ApparentPhotoconductanceLifetimeInAP

/-- At the trapped density nts = N·n/(n + nhs), the capture rate equals the release rate. -/
theorem capture_equals_release_at_steady_trapped_density (n N tt tg nhs nts : ℝ) (hn : 0 < n) (hN : 0 < N) (htt : 0 < tt) (htg : 0 < tg)
    (enhs : nhs = N * tt / tg) (ents : nts = N * n / (n + nhs)) :
    n * (1 - nts / N) / tt = nts / tg := by
  subst ents enhs
  field_simp
  ring

/-- With nts = N·n/(n + nhs), the mobility-weighted mean of the free-electron density n and the excess hole density n + nts, divided by the generation rate n/tau, equals apps = tau·(1 + bs·N/(n + nhs)). -/
theorem apparent_density_over_generation_rate_eq_apparent_lifetime (n N tt tg tau un up bs nhs apps nts : ℝ) (hn : 0 < n) (hN : 0 < N) (htt : 0 < tt)
    (htg : 0 < tg) (htau : 0 < tau) (hun : 0 < un) (hup : 0 < up) (ebs : bs = up / (un + up))
    (enhs : nhs = N * tt / tg) (eapps : apps = tau * (1 + bs * N / (n + nhs)))
    (ents : nts = N * n / (n + nhs)) :
    (un * n + up * (n + nts)) / (un + up) / (n / tau) = apps := by
  subst ents eapps enhs ebs
  field_simp
  ring

/-- At fixed free-electron density n, minus the derivative of the net capture rate (capture minus release) with respect to the trapped density v equals (1 + n/nhs)/tg. -/
theorem neg_deriv_net_capture_rate_wrt_trapped_density (n N tt tg v nhs : ℝ) (hn : 0 < n) (hN : 0 < N) (htt : 0 < tt) (htg : 0 < tg)
    (hv : 0 < v) (enhs : nhs = N * tt / tg) :
    -deriv (fun v ↦ n * (1 - v / N) / tt - v / tg) v = (1 + n / nhs) / tg := by
  subst enhs
  have hder : HasDerivAt (fun v ↦ n * (1 - v / N) / tt - v / tg) _ v :=
    (((((hasDerivAt_id' _).div_const N).const_sub 1).const_mul n).div_const tt).fun_sub ((hasDerivAt_id' _).div_const tg)
  rw [hder.deriv]
  field_simp
  ring

/-- For the apparent lifetime apps = tau·(1 + bs·N/(n + nhs)), the ratio tau/(apps − tau) is a straight line in the free-electron density n, with intercept nhs/(bs·N) and slope 1/(bs·N). -/
theorem lifetime_over_apparent_excess_linear_in_electron_density (n N tt tg tau un up bs nhs apps : ℝ) (hn : 0 < n) (hN : 0 < N) (htt : 0 < tt)
    (htg : 0 < tg) (htau : 0 < tau) (hun : 0 < un) (hup : 0 < up) (hne : apps - tau ≠ 0)
    (ebs : bs = up / (un + up)) (enhs : nhs = N * tt / tg)
    (eapps : apps = tau * (1 + bs * N / (n + nhs))) :
    tau / (apps - tau) = nhs / (bs * N) + n / (bs * N) := by
  subst eapps enhs ebs
  field_simp
  ring

end ApparentPhotoconductanceLifetimeInAP
